import Mathlib

/-!
# Rotation of a weakly bound incommensurate layer

An elastically isotropic hexagonal layer lies on a rigid substrate whose weak potential, with one shell of reciprocal vectors of length G, distorts it in static waves. The layer's lattice constant exceeds the substrate's by the small fraction d1; its longitudinal and transverse sound speeds are cl and ct. With x = (rotation angle/d1)² and eta = cl²/ct², the energy lowering by this distortion, relative to that at zero angle, is (1 + eta·x)/(1 + x)².

In one wave, t is the displacement amplitude perpendicular to the reciprocal vector (counterclockwise) divided by the amplitude A along it. At rotation angle fs, the wave's mean elastic energy per area, divided by ρG²A²/4 with ρ the layer's mass per area, is cl²(d1 − fs·t)² + ct²(d1·t + fs)². Dl and Yt abbreviate cl² − ct² and cl²t² + ct².
-/

open Real

namespace RotationOfAWeaklyBoundIncommensurate

/-- The derivative with respect to x of the energy lowering by the static distortion, relative to its value at zero angle, is (eta − 2 − eta·x)/(1 + x)³. -/
theorem deriv_relative_distortion_energy_lowering (x eta : ℝ) (hx : 0 < x) (heta : 0 < eta) :
    deriv (fun x ↦ (1 + eta * x) / (1 + x) ^ 2) x = (eta - 2 - eta * x) / (1 + x) ^ 3 := by
  have hder : HasDerivAt (fun x ↦ (1 + eta * x) / (1 + x) ^ 2) _ x :=
    (((hasDerivAt_id' _).const_mul eta).const_add 1).fun_div (((hasDerivAt_id' _).const_add 1).fun_pow 2) (by positivity)
  rw [hder.deriv]
  field_simp
  ring

/-- At the rotation angle fs = d1·t·Dl/Yt, the elastic energy of one wave, divided by ρG²A²/4, equals d1²·ct²/cl² times the sum of 4·Dl and (Yt − Dl)²/Yt. -/
theorem scaled_wave_elastic_energy_eq_completed_square (d1 cl ct t Dl Yt fs : ℝ) (hd1 : 0 < d1) (hcl : 0 < cl) (hct : 0 < ct) (ht : 0 < t)
    (eDl : Dl = cl ^ 2 - ct ^ 2) (eYt : Yt = cl ^ 2 * t ^ 2 + ct ^ 2)
    (efs : fs = d1 * t * Dl / Yt) :
    cl ^ 2 * (d1 - fs * t) ^ 2 + ct ^ 2 * (d1 * t + fs) ^ 2 = d1 ^ 2 * ct ^ 2 / cl ^ 2 * (4 * Dl + (Yt - Dl) ^ 2 / Yt) := by
  subst efs eYt eDl
  field_simp
  ring

end RotationOfAWeaklyBoundIncommensurate
